import Mathlib

/-!
# Hydrogen recovery ceiling of a palladium-membrane purifier

A mixture of hydrogen and argon flows past a palladium membrane that passes only hydrogen. Pure hydrogen, the permeate, is drawn off on the far side; the remaining gas, the retentate, keeps a constant total pressure. The gases are ideal. Hydrogen can permeate until its partial pressure in the retentate has fallen to the permeate pressure; the recovery at that point is the ceiling.

H0 and aa are the amounts of hydrogen (as H₂) and argon in the feed, so H0 / (H0 + aa) is the hydrogen mole fraction of the feed. pl is the permeate pressure, and dd is the total retentate pressure minus pl. sv is the square root of the ratio of the hydrogen partial pressure at the retentate outlet to the total retentate pressure; bv is the square root of the ratio of the permeate pressure to the total retentate pressure.
-/

open Real

namespace HydrogenRecoveryCeilingOfAPalladium

/-- The recovered fraction of the hydrogen when the amount aa · pl / dd stays in the retentate equals the recovery ceiling written with the hydrogen mole fraction of the feed. -/
theorem recovery_ceiling_amounts_eq_mole_fraction_form (aa pl H0 dd : ℝ) (haa : 0 < aa) (hpl : 0 < pl) (hH0 : 0 < H0) (hdd : 0 < dd) :
    1 - aa * pl / dd / H0 = 1 - pl * (1 - H0 / (H0 + aa)) / (H0 / (H0 + aa) * dd) := by
  field_simp
  ring

/-- The hydrogen-to-argon ratio at the retentate outlet minus the ratio at equilibrium with the permeate equals (sv² − bv²) / ((1 − sv²)(1 − bv²)). -/
theorem hydrogen_argon_ratio_outlet_sub_equilibrium (sv bv : ℝ) (hsv : 0 < sv) (hbv : 0 < bv) (hne : 1 - sv ^ 2 ≠ 0) (hne1 : 1 - bv ^ 2 ≠ 0)
    (hne2 : (1 - sv ^ 2) * (1 - bv ^ 2) ≠ 0) :
    sv ^ 2 / (1 - sv ^ 2) - bv ^ 2 / (1 - bv ^ 2) = (sv ^ 2 - bv ^ 2) / ((1 - sv ^ 2) * (1 - bv ^ 2)) := by
  field_simp
  ring

end HydrogenRecoveryCeilingOfAPalladium
